import Mathlib

/-!
# Purge-gas flow through the narrow gap of a gas curtain

In spatial atomic layer deposition, purge gas flows from a slot (pressure pin) to an exhaust (pressure pex) through a thin gap of height hg and length wg between a fixed head and a web. The flow is steady, laminar, isothermal and without slip. The gas is ideal, with viscosity vis and temperature Tg; Rg is the molar gas constant. At height y above the web the velocity is Us·(1 − y/hg) − y·(hg − y)·G/(2·vis), where x runs from slot to exhaust, G = dp/dx, and Us is the web velocity along x. Vw is the web's speed. With the web at rest, nsym = hg³·(pin² − pex²)/(24·vis·Rg·Tg·wg) is the molar flow per unit width; for any such flow nf, the velocity at local pressure pl is 6·nf·Rg·Tg·y·(hg − y)/(hg³·pl). These formulas are taken as given.
-/

open Real

namespace PurgeGasFlowThroughTheNarrow

/-- At the web, y = 0, the velocity profile equals the web velocity Us for any pressure gradient. -/
theorem velocity_at_web_equals_web_velocity (hg vis G Us : ℝ) (hhg : 0 < hg) (hvis : 0 < vis) :
    Us * (1 - 0 / hg) - 0 * (hg - 0) * G / (2 * vis) = Us := by
  ring

/-- At the head, y = hg, the velocity profile is zero. The equation is written with 1 added to both sides. -/
theorem velocity_vanishes_at_head (hg vis G Us : ℝ) (hhg : 0 < hg) (hvis : 0 < vis) :
    Us * (1 - hg / hg) - hg * (hg - hg) * G / (2 * vis) + 1 = 1 := by
  field_simp
  ring

/-- With the web at rest, the molar flow per width equals the concentration at the mean of the end pressures, (pin + pex)/(2·Rg·Tg), times the constant-density volume flow per width, hg³·(pin − pex)/(12·vis·wg). -/
theorem molar_flow_eq_mean_concentration_times_volume_flow (hg vis Rg Tg wg pin pex nsym : ℝ) (hhg : 0 < hg) (hvis : 0 < vis) (hRg : 0 < Rg)
    (hTg : 0 < Tg) (hwg : 0 < wg) (hpin : 0 < pin) (hpex : 0 < pex)
    (ensym : nsym = hg ^ 3 * (pin ^ 2 - pex ^ 2) / (24 * vis * Rg * Tg * wg)) :
    nsym = (pin + pex) / (2 * Rg * Tg) * hg ^ 3 * (pin - pex) / (12 * vis * wg) := by
  subst ensym
  ring

/-- With the web at rest, the velocity at y = hg/2 is 3/2 times the mean speed nf·Rg·Tg/(pl·hg). -/
theorem midgap_speed_is_three_halves_mean_speed (hg Rg Tg pl nf : ℝ) (hhg : 0 < hg) (hRg : 0 < Rg) (hTg : 0 < Tg) (hpl : 0 < pl)
    (hnf : 0 < nf) :
    6 * nf * Rg * Tg * (hg / 2) * (hg - hg / 2) / (hg ^ 3 * pl) = 3 / 2 * nf * Rg * Tg / (pl * hg) := by
  field_simp
  ring

/-- With the web at rest, doubling the gap height at unchanged end pressures, viscosity, temperature and gap length multiplies the molar flow per width by eight. -/
theorem doubling_gap_multiplies_flow_by_eight (hg vis Rg Tg wg pin pex nsym : ℝ) (hhg : 0 < hg) (hvis : 0 < vis) (hRg : 0 < Rg)
    (hTg : 0 < Tg) (hwg : 0 < wg) (hpin : 0 < pin) (hpex : 0 < pex)
    (ensym : nsym = hg ^ 3 * (pin ^ 2 - pex ^ 2) / (24 * vis * Rg * Tg * wg)) :
    (2 * hg) ^ 3 * (pin ^ 2 - pex ^ 2) / (24 * vis * Rg * Tg * wg) = 8 * nsym := by
  subst ensym
  ring

/-- For a web moving toward the slot, the drag term −Vw·hg·wg/2 and the pressure term hg³·(pin − pex)/(12·vis) of the volume flow per width, integrated along the gap, add up to hg³/(12·vis) times (pin − pex − Δp₀). Here Δp₀ = 6·vis·Vw·wg/hg² is the threshold pressure difference. -/
theorem opposing_drag_offsets_pressure_difference (hg vis wg pin pex Vw : ℝ) (hhg : 0 < hg) (hvis : 0 < vis) (hwg : 0 < wg)
    (hpin : 0 < pin) (hpex : 0 < pex) (hVw : 0 < Vw) :
    (-Vw) * hg * wg / 2 + hg ^ 3 * (pin - pex) / (12 * vis) = hg ^ 3 / (12 * vis) * (pin - pex - 6 * vis * Vw * wg / hg ^ 2) := by
  field_simp
  ring

/-- The molar drag-flow scale Vw·hg·(pin − pex)/(2·Rg·Tg) equals 2·nsym·Λ, where Λ = 6·vis·Vw·wg/(hg²·(pin + pex)). Here 2·nsym is the supply per width to two equal gaps, one on each side of the slot, with the web at rest. -/
theorem web_drag_scale_relative_to_flow_at_rest (hg vis Rg Tg wg pin pex Vw nsym : ℝ) (hhg : 0 < hg) (hvis : 0 < vis) (hRg : 0 < Rg)
    (hTg : 0 < Tg) (hwg : 0 < wg) (hpin : 0 < pin) (hpex : 0 < pex) (hVw : 0 < Vw)
    (ensym : nsym = hg ^ 3 * (pin ^ 2 - pex ^ 2) / (24 * vis * Rg * Tg * wg)) :
    Vw * hg * (pin - pex) / (2 * Rg * Tg) = 2 * nsym * 6 * vis * Vw * wg / (hg ^ 2 * (pin + pex)) := by
  subst ensym
  field_simp
  ring

end PurgeGasFlowThroughTheNarrow
